import Mathlib

/-!
# Occupancy of an oxide defect under a rectangular gate waveform

A two-state oxide defect is either empty or filled with one electron. The gate alternates between stress and relaxation, with constant transition rates in each phase. Capture occurs only under stress, with time constant τ_c. Emission occurs during relaxation with time constant τ_e, and may also occur under stress with time constant τ_x.

The symbol r is τ_c/τ_x, a is the stress duration divided by τ_c, and b is the relaxation duration divided by τ_e. Occupancy means the probability that the defect is filled: q at the start of stress, pst at a moment during stress, and P0 at the end of stress in the periodic state without emission under stress. In the theorem on the stress phase, s is the time since the start of stress divided by τ_c. In the theorem on the slope of the periodic occupancy, s is the variable in place of a.
-/

open Real

namespace OccupancyOfAnOxideDefectUnder

/-- The exponential expression for the occupancy during stress satisfies the rate equation with capture and emission: its derivative with respect to s is 1 − (1 + r)·pst. -/
theorem stress_occupancy_satisfies_rate_equation (r s q pst : ℝ) (hr : 0 < r) (hs : 0 < s) (hq : 0 < q)
    (epst : pst = 1 / (1 + r) + (q - 1 / (1 + r)) * exp ((-(1 + r)) * s)) :
    deriv (fun s ↦ 1 / (1 + r) + (q - 1 / (1 + r)) * exp ((-(1 + r)) * s)) s = 1 - (1 + r) * pst := by
  subst epst
  have hder : HasDerivAt (fun s ↦ 1 / (1 + r) + (q - 1 / (1 + r)) * exp ((-(1 + r)) * s)) _ s :=
    (((hasDerivAt_id' _).const_mul (-(1 + r))).exp.const_mul (q - 1 / (1 + r))).const_add (1 / (1 + r))
  rw [hder.deriv]
  field_simp
  ring

/-- Without emission under stress, the derivative of the periodic end-of-stress occupancy with respect to the scaled stress duration s, at fixed b, is e⁻ˢ(1 − e⁻ᵇ)/(1 − e⁻ˢ⁻ᵇ)². -/
theorem deriv_periodic_occupancy_wrt_stress_duration (b s : ℝ) (hb : 0 < b) (hs : 0 < s) (hne : 1 - exp ((-s) - b) ≠ 0)
    (hne1 : (1 - exp ((-s) - b)) ^ 2 ≠ 0) :
    deriv (fun s ↦ (1 - exp (-s)) / (1 - exp ((-s) - b))) s = exp (-s) * (1 - exp (-b)) / (1 - exp ((-s) - b)) ^ 2 := by
  have hder : HasDerivAt (fun s ↦ (1 - exp (-s)) / (1 - exp ((-s) - b))) _ s :=
    ((hasDerivAt_id' _).fun_neg.exp.const_sub 1).fun_div (((hasDerivAt_id' _).fun_neg.sub_const b).exp.const_sub 1) hne
  rw [hder.deriv]
  simp only [Real.exp_add, Real.exp_sub, Real.exp_neg]
  field_simp
  ring

end OccupancyOfAnOxideDefectUnder
